import Mathlib

/-!
# Anderson impurity: susceptibilities, renormalised parameters and their limiting forms

An Anderson impurity (level ε_d, repulsion W, asymmetry ξ = ε_d + W/2) acquires half-width D from a flat, infinitely wide band. The premises are a Fermi-liquid ground state, the Friedel sum rule and the Ward identities. zz is the quasiparticle weight, G the zero-energy opposite-spin vertex, rq the quasiparticle density of states per spin. ed is ε_d plus the Fermi-level self-energy, or just ε_d for a nearly empty level. Write Ũ = zz²·G and ũ = Ũ·rq; the Wilson ratio is 1 + ũ. With occupation n, the charge susceptibility is χ_c = −∂n/∂ε_d; the spin susceptibility (gμ_B)²/(4k_BT_K) defines T_K. As each comment specifies, x is a common level shift, the Zeeman energy, 1 − ũ or ξ, and v is πDχ_c/2 or ũ. cTv is the coefficient of −(T/T_K)² in the symmetric model's resistivity divided by its zero-temperature value.
-/

open Real

namespace AndersonImpuritySusceptibilitiesRenormalisedParametersAnd

/-- Shift both spin levels by x, with the self-energy changing linearly as the Ward identities prescribe. For positive ed and G, the derivative at x = 0 of minus the total Friedel occupation is 2·rq·(1 − ũ). -/
theorem charge_susceptibility_from_friedel_sum_rule (D ed zz G rq : ℝ) (hD : 0 < D) (hed : 0 < ed) (hzz : 0 < zz) (hG : 0 < G)
    (erq : rq = zz * D / π / ((zz * ed) ^ 2 + (zz * D) ^ 2)) :
    deriv (fun x ↦ (-2) * (1 / 2 - arctan ((ed + x / zz - zz * (zz * D / π / ((zz * ed) ^ 2 + (zz * D) ^ 2)) * G * x) / D) / π)) 0 = 2 * rq * (1 - zz ^ 2 * G * rq) := by
  subst erq
  have hder : HasDerivAt (fun x ↦ (-2) * (1 / 2 - arctan ((ed + x / zz - zz * (zz * D / π / ((zz * ed) ^ 2 + (zz * D) ^ 2)) * G * x) / D) / π)) _ 0 :=
    (((((((hasDerivAt_id' _).div_const zz).const_add ed).fun_sub ((hasDerivAt_id' _).const_mul (zz * (zz * D / π / ((zz * ed) ^ 2 + (zz * D) ^ 2)) * G))).div_const D).arctan.div_const π).const_sub (1 / 2)).const_mul (-2)
  rw [hder.deriv]
  field_simp
  ring

/-- Let a Zeeman energy x shift the up and down levels by −x/2 and +x/2, with the self-energy changing linearly as the Ward identities prescribe. For positive ed and G, the derivative at x = 0 of the spin-up Friedel occupation is rq·(1 + ũ)/2. -/
theorem spin_up_occupation_response_to_zeeman_energy (D ed zz G rq : ℝ) (hD : 0 < D) (hed : 0 < ed) (hzz : 0 < zz) (hG : 0 < G)
    (erq : rq = zz * D / π / ((zz * ed) ^ 2 + (zz * D) ^ 2)) :
    deriv (fun x ↦ 1 / 2 - arctan ((ed - x / (2 * zz) - zz * (zz * D / π / ((zz * ed) ^ 2 + (zz * D) ^ 2)) * G * x / 2) / D) / π) 0 = rq * (1 + zz ^ 2 * G * rq) / 2 := by
  subst erq
  have hder : HasDerivAt (fun x ↦ 1 / 2 - arctan ((ed - x / (2 * zz) - zz * (zz * D / π / ((zz * ed) ^ 2 + (zz * D) ^ 2)) * G * x / 2) / D) / π) _ 0 :=
    ((((((hasDerivAt_id' _).div_const (2 * zz)).const_sub ed).fun_sub (((hasDerivAt_id' _).const_mul (zz * (zz * D / π / ((zz * ed) ^ 2 + (zz * D) ^ 2)) * G)).div_const 2)).div_const D).arctan.div_const π).const_sub (1 / 2)
  rw [hder.deriv]
  field_simp
  ring

/-- With x = 1 − ũ the distance from the Kondo limit, the expression 2ũ(1 + ũ) for Ũ/(k_BT_K) equals 4(1 − 3x/2 + x²/2). -/
theorem renormalised_interaction_in_distance_from_kondo_limit (x : ℝ) (hx : 0 < x) :
    2 * (1 - x) * (2 - x) = 4 * (1 - 3 * x / 2 + x ^ 2 / 2) := by
  ring

/-- Let x be the asymmetry and v = πDχ_c/2 at the symmetric point, so that πn/2 = π/2 − v·x/D to linear order. Then cot(πn/2), the renormalised level position divided by the renormalised half-width, has slope v/D at x = 0. -/
theorem resonance_displacement_slope_at_zero_asymmetry (v D : ℝ) (hv : 0 < v) (hD : 0 < D) (hne : sin (π / 2 - v * 0 / D) ≠ 0) :
    deriv (fun x ↦ cos (π / 2 - v * x / D) / sin (π / 2 - v * x / D)) 0 = v / D := by
  have hder : HasDerivAt (fun x ↦ cos (π / 2 - v * x / D) / sin (π / 2 - v * x / D)) _ 0 :=
    ((((hasDerivAt_id' _).const_mul v).div_const D).const_sub (π / 2)).cos.fun_div ((((hasDerivAt_id' _).const_mul v).div_const D).const_sub (π / 2)).sin (by positivity)
  rw [hder.deriv]
  norm_num

/-- Take the second-order local-moment expression n − 1 = (D/π)(1/(W/2 + x) − 1/(W/2 − x)), with x the asymmetry. Minus its derivative at x = 0 equals (2/(πD))·4/(π²u²), where u = W/(πD). -/
theorem local_moment_charge_susceptibility_at_zero_asymmetry (D W : ℝ) (hD : 0 < D) (hW : 0 < W) (hne : W / 2 + 0 ≠ 0) (hne1 : W / 2 - 0 ≠ 0) :
    deriv (fun x ↦ (-(D / π)) * (1 / (W / 2 + x) - 1 / (W / 2 - x))) 0 = 2 / (π * D) * 4 / (π ^ 2 * (W / (π * D)) ^ 2) := by
  have hder : HasDerivAt (fun x ↦ (-(D / π)) * (1 / (W / 2 + x) - 1 / (W / 2 - x))) _ 0 :=
    (((hasDerivAt_const _ 1).fun_div ((hasDerivAt_id' _).const_add (W / 2)) (by positivity)).fun_sub ((hasDerivAt_const _ 1).fun_div ((hasDerivAt_id' _).const_sub (W / 2)) (by positivity))).const_mul (-(D / π))
  rw [hder.deriv]
  grind

/-- At asymmetry x, the dimensionless Schrieffer–Wolff exchange coupling (2D/π)(1/(W/2 + x) + 1/(W/2 − x)) has the reciprocal πW/(8D) − πx²/(2WD). -/
theorem inverse_exchange_coupling_quadratic_in_asymmetry (x D W : ℝ) (hx : 0 < x) (hD : 0 < D) (hW : 0 < W)
    (hne : 2 * D / π * (1 / (W / 2 + x) + 1 / (W / 2 - x)) ≠ 0) (hne1 : W / 2 - x ≠ 0) :
    1 / (2 * D / π * (1 / (W / 2 + x) + 1 / (W / 2 - x))) = π * W / (8 * D) - π * x ^ 2 / (2 * W * D) := by
  grind

/-- For an isolated empty level at ed, the interacting pair propagator −1/(2ed + W) minus the free one −1/(2ed), divided by the square of the free one, gives the vertex 2·ed·W/(2ed + W). -/
theorem empty_level_vertex_from_pair_propagator (W ed : ℝ) (hW : 0 < W) (hed : 0 < ed) :
    (1 / (2 * ed) - 1 / (2 * ed + W)) * (2 * ed) ^ 2 = 2 * ed * W / (2 * ed + W) := by
  field_simp
  ring

/-- For a nearly empty level, the leading-order expression for Ũ·rq², divided by the density of states rq = D/(π·ed²), equals 2DW/(π·ed·(2ed + W)). This quotient is ũ, the Wilson ratio minus one. -/
theorem nearly_empty_level_wilson_ratio_excess (D W ed : ℝ) (hD : 0 < D) (hW : 0 < W) (hed : 0 < ed) :
    (D / π) ^ 2 * (2 / ed ^ 3 - 4 / (ed ^ 2 * (2 * ed + W))) / (D / (π * ed ^ 2)) = 2 * D * W / (π * ed * (2 * ed + W)) := by
  field_simp
  ring

/-- With v = ũ, take the coefficient (π²/3)(1 + 2v²) of the quadratic fall of the resistivity with k_BT measured in renormalised half-widths. Dividing it by the square of 2(1 + v)/π, that half-width in units of k_BT_K in the symmetric model, gives cTv = π⁴(1 + 2v²)/(12(1 + v)²). -/
theorem resistivity_quadratic_coefficient_in_kondo_units (v cTv : ℝ) (hv : 0 < v) (ecTv : cTv = π ^ 4 * (1 + 2 * v ^ 2) / (12 * (1 + v) ^ 2)) :
    π ^ 2 / 3 * (1 + 2 * v ^ 2) / (2 * (1 + v) / π) ^ 2 = cTv := by
  subst ecTv
  field_simp
  ring

end AndersonImpuritySusceptibilitiesRenormalisedParametersAnd
